import Mathlib

/-!
# Ion transport and activity in a copper sulfate concentration cell

Two aqueous CuSO₄ layers of different concentration meet in a diffuse boundary. Cu²⁺ and SO₄²⁻ are the only ions. Across the boundary, gp and gm are the gradients of their molar electrochemical potentials, and gmu is that of the salt's chemical potential. The ion fluxes relative to the solvent are −(L11·gp + L12·gm) for Cu²⁺ and −(L12·gp + L22·gm) for SO₄²⁻, with positive transport coefficients L11, L12, L22. K = 4·L11 − 8·L12 + 4·L22 is nonzero. The transference numbers tp (Cu²⁺) and tn (SO₄²⁻) are the fractions of the current carried by each ion at uniform composition.

For the activity, s = √(c/c°), where c is the salt concentration and c° = 1 mol/L. The mean activity coefficient y is modelled by ln y = −b·s/(1 + s), where b is a positive, dimensionless constant independent of concentration.
-/

open Real

namespace IonTransportAndActivityInA

/-- The transference numbers of Cu²⁺ and SO₄²⁻ add up to 1. -/
theorem transference_numbers_sum_to_one (L11 L12 L22 K tn tp : ℝ) (hL11 : 0 < L11) (hL12 : 0 < L12) (hL22 : 0 < L22)
    (hne : K ≠ 0) (eK : K = 4 * L11 - 8 * L12 + 4 * L22)
    (etn : tn = (-2) * (2 * L12 - 2 * L22) / K) (etp : tp = 2 * (2 * L11 - 2 * L12) / K) :
    tp + tn = 1 := by
  subst etp etn eK
  grind

/-- The current density divided by −F, with F the Faraday constant, equals K times the sum of the two electrochemical potential gradients, each weighted by the ion's transference number over its charge number. -/
theorem current_in_terms_of_transference_numbers (L11 L12 L22 gp gm K tn tp : ℝ) (hL11 : 0 < L11) (hL12 : 0 < L12) (hL22 : 0 < L22)
    (hgp : 0 < gp) (hgm : 0 < gm) (hne : K ≠ 0) (eK : K = 4 * L11 - 8 * L12 + 4 * L22)
    (etn : tn = (-2) * (2 * L12 - 2 * L22) / K) (etp : tp = 2 * (2 * L11 - 2 * L12) / K) :
    2 * (L11 * gp + L12 * gm) - 2 * (L12 * gp + L22 * gm) = K * (tp * gp / 2 - tn * gm / 2) := by
  subst etp etn eK
  grind

/-- If the electrochemical potential gradient is tn·gmu for Cu²⁺ and tp·gmu for SO₄²⁻, the electric current is zero. -/
theorem zero_current_for_gradients_split_by_transference (L11 L12 L22 gmu K tn tp : ℝ) (hL11 : 0 < L11) (hL12 : 0 < L12) (hL22 : 0 < L22)
    (hgmu : 0 < gmu) (hne : K ≠ 0) (eK : K = 4 * L11 - 8 * L12 + 4 * L22)
    (etn : tn = (-2) * (2 * L12 - 2 * L22) / K) (etp : tp = 2 * (2 * L11 - 2 * L12) / K) :
    2 * (L11 * tn * gmu + L12 * tp * gmu) - 2 * (L12 * tn * gmu + L22 * tp * gmu) = 0 := by
  subst etp etn eK
  ring

/-- For positive s, the derivative of s − 2 ln(1 + s) − 1/(1 + s) with respect to s is s²/(1 + s)². -/
theorem antiderivative_of_sq_div_one_add_sq (s : ℝ) (hs : 0 < s) :
    deriv (fun s ↦ s - 2 * log (1 + s) - 1 / (1 + s)) s = s ^ 2 / (1 + s) ^ 2 := by
  have hder : HasDerivAt (fun s ↦ s - 2 * log (1 + s) - 1 / (1 + s)) _ s :=
    ((hasDerivAt_id' _).fun_sub ((((hasDerivAt_id' _).const_add 1).log (by positivity)).const_mul 2)).fun_sub ((hasDerivAt_const _ 1).fun_div ((hasDerivAt_id' _).const_add 1) (by positivity))
  rw [hder.deriv]
  field_simp
  ring

/-- In the model for y, the derivative of ln(c·y/c°) with respect to ln(c/c°), written as s/2 times the derivative with respect to s, is 1 − b·s/(2(1 + s)²). -/
theorem log_activity_slope_in_log_concentration (s b : ℝ) (hs : 0 < s) (hb : 0 < b) :
    s / 2 * deriv (fun s ↦ 2 * log s - b * s / (1 + s)) s = 1 - b * s / (2 * (1 + s) ^ 2) := by
  have hder : HasDerivAt (fun s ↦ 2 * log s - b * s / (1 + s)) _ s :=
    (((hasDerivAt_id' _).log (by positivity)).const_mul 2).fun_sub (((hasDerivAt_id' _).const_mul b).fun_div ((hasDerivAt_id' _).const_add 1) (by positivity))
  rw [hder.deriv]
  field_simp
  ring

end IonTransportAndActivityInA
